import Mathlib

/-!
# Vacancy build-up at a blocking via bottom in a copper line

Vacancies in a semi-infinite Cu line diffuse with diffusivity D and drift at constant speed v toward a Ta via bottom that blocks them. They are conserved and start at the uniform concentration C₀. With x the distance from the via, t the time, y = vx/(2D) and θ = v²t/(4D), the Laplace transform of C/C₀ from θ to p is 1/p + A·exp(−m·y). Here A is the amplitude of the excess term at the via and m its decay constant in y.

The line fails when C/C₀ at the via reaches a fixed value. At fixed current density, resistivity and effective charge, the failure time is proportional to (kT)²/D, with D proportional to exp(−Em/(kT)). Em is the constant vacancy migration energy, and be is 1/(kT).
-/

open Real

namespace VacancyBuildUpAtABlocking

/-- The decay constant m = 1 + √(1 + p) satisfies m(m − 2) = p, the condition for exp(−m·y) to solve the homogeneous part of the transformed drift-diffusion equation. -/
theorem decay_constant_solves_characteristic_equation (p m : ℝ) (hp : 0 < p) (em : m = 1 + √(1 + p)) :
    m * (m - 2) = p := by
  subst em
  grind

/-- With the given amplitude A and decay constant m, the transformed concentration satisfies the condition of zero total vacancy flux at the via. -/
theorem amplitude_satisfies_blocking_condition (p A m : ℝ) (hp : 0 < p) (eA : A = 2 * (1 + √(1 + p)) / p ^ 2) (em : m = 1 + √(1 + p)) :
    (-m) * A + 2 / p + 2 * A = 0 := by
  subst em eA
  grind

/-- The quantity A/m, which is the excess term A·exp(−m·y) integrated over the whole line in y, equals 2/p². -/
theorem transformed_vacancy_excess_eq (p A m : ℝ) (hp : 0 < p) (eA : A = 2 * (1 + √(1 + p)) / p ^ 2) (em : m = 1 + √(1 + p)) :
    A / m = 2 / p ^ 2 := by
  subst em eA
  field_simp

/-- The temperature-dependent part of the logarithm of the failure time, −2 ln(be) + Em·be, has the derivative Em − 2/be with respect to be = 1/(kT). -/
theorem deriv_log_failure_time_wrt_inverse_temperature (be Em : ℝ) (hbe : 0 < be) (hEm : 0 < Em) :
    deriv (fun be ↦ (-2) * log be + Em * be) be = Em - 2 / be := by
  have hder : HasDerivAt (fun be ↦ (-2) * log be + Em * be) _ be :=
    (((hasDerivAt_id' _).log (by positivity)).const_mul (-2)).fun_add ((hasDerivAt_id' _).const_mul Em)
  rw [hder.deriv]
  ring

end VacancyBuildUpAtABlocking
